import Mathlib

/-!
# Threshold for holes entering a silicon cap on germanium

A Si cap lies between relaxed Ge and a gate oxide. Holes form a sheet at the Ge surface, the cap is free of charge, and the field vanishes deep in the Ge. Thermal, filling and confinement energies are set to zero, so holes occupy the highest valence edge. The threshold density is the number of holes per area in the sheet at which the Si valence edge at the oxide/cap interface reaches the Ge valence edge at the cap/Ge interface.

Here q is the elementary charge, t the thickness of the cap, ep its absolute permittivity (ε_r ε₀), and n the number of ionised donors per area in the Ge. The energy v is the height of the Ge valence edge above the Si valence edge at the cap/Ge interface.
-/

open Real

namespace ThresholdForHolesEnteringASilicon

/-- At a hole sheet density of ep·v/(q²t) − n, the Si valence edge at the oxide/cap interface is level with the Ge valence edge at the cap/Ge interface. -/
theorem valence_edges_level_at_threshold_density (q n t ep v : ℝ) (hq : 0 < q) (hn : 0 < n) (ht : 0 < t) (hep : 0 < ep) (hv : 0 < v) :
    (-v) + q ^ 2 * (ep * v / (q ^ 2 * t) - n + n) * t / ep = 0 := by
  field_simp
  ring

/-- Without donors, the derivative of the threshold density ep·v/(q²t) with respect to the cap thickness t, multiplied by t and divided by the threshold density, equals −1. -/
theorem threshold_density_elasticity_in_cap_thickness_without_donors (q t ep v : ℝ) (hq : 0 < q) (ht : 0 < t) (hep : 0 < ep) (hv : 0 < v) :
    t * deriv (fun t ↦ ep * v / (q ^ 2 * t)) t / (ep * v / (q ^ 2 * t)) = -1 := by
  have hder : HasDerivAt (fun t ↦ ep * v / (q ^ 2 * t)) _ t :=
    (hasDerivAt_const _ (ep * v)).fun_div ((hasDerivAt_id' _).const_mul (q ^ 2)) (by positivity)
  rw [hder.deriv]
  field_simp
  ring

end ThresholdForHolesEnteringASilicon
